import Mathlib

/-!
# Binding energy and bulk modulus of a metal under pressure

A metal with a fixed crystal structure and a static lattice at zero temperature has an energy per atom E that depends only on the volume per atom V. The premise is the universal binding energy relation E = −E_c(1 + a)e^(−a), where E_c > 0 is the well depth. Here a = η(x − 1), with η > 0 a constant of the metal, x = (V/V₀)^(1/3) and V₀ the volume at zero pressure.

The pressure is P = −dE/dV and the bulk modulus is K = −V dP/dV. K₀ is the value of K at P = 0, and q and K₀″ are the first and second derivatives of K with respect to P there. Expanding K in powers of P gives η = 3(q − 1)/2 and K₀K₀″ = −(η² + 6η + 2)/9.
-/

open Real

namespace BindingEnergyAndBulkModulusOf

/-- For a metal stretched beyond its zero-pressure volume (a > 0), the binding energy in units of E_c, −(1 + a)e^(−a), has the derivative a e^(−a) with respect to a. -/
theorem deriv_scaled_binding_energy (a : ℝ) (ha : 0 < a) :
    deriv (fun a ↦ (-(1 + a)) * exp (-a)) a = a * exp (-a) := by
  have hder : HasDerivAt (fun a ↦ (-(1 + a)) * exp (-a)) _ a :=
    ((hasDerivAt_id' _).const_add 1).fun_neg.fun_mul (hasDerivAt_id' _).fun_neg.exp
  rw [hder.deriv]
  ring

/-- Inserting η = 3(q − 1)/2 into −(η² + 6η + 2)/9, the expression for K₀K₀″, gives 19/36 − q/2 − q²/4. -/
theorem bulk_modulus_second_derivative_from_first (q : ℝ) (hq : 0 < q) :
    (-((3 * (q - 1) / 2) ^ 2 + 6 * (3 * (q - 1) / 2) + 2)) / 9 = 19 / 36 - q / 2 - q ^ 2 / 4 := by
  ring

end BindingEnergyAndBulkModulusOf
